import Mathlib

/-!
# Cubed widths of two unequal tuning-fork tines

The two quartz tines of a tuning-fork gyroscope differ slightly in width. Each is treated as a massless, slender beam, clamped at one end and bent along its width by a force at the free end, without shear deflection or electrical effects. Its stiffness is then E·t/(4·L³) times the cube of its width, with Young's modulus E along the tine, thickness t and length L the same for both tines. The theorems concern the cubed widths alone. In them, w is the mean width of the two tines and dw is the full difference of their widths, both positive: tine 1 has the width w + dw/2 and tine 2 the width w − dw/2.
-/

open Real

namespace CubedWidthsOfTwoUnequalTuning

/-- The cubed width of tine 1 minus that of tine 2 equals 3·w²·dw + dw³/4. -/
theorem tine_width_cubes_difference (w dw : ℝ) (hw : 0 < w) (hdw : 0 < dw) :
    (w + dw / 2) ^ 3 - (w - dw / 2) ^ 3 = 3 * w ^ 2 * dw + dw ^ 3 / 4 := by
  ring

/-- The mean of the cubed widths of the two tines equals the cube of the mean width plus 3·w·dw²/4. -/
theorem tine_width_cubes_mean (w dw : ℝ) (hw : 0 < w) (hdw : 0 < dw) :
    ((w + dw / 2) ^ 3 + (w - dw / 2) ^ 3) / 2 = w ^ 3 + 3 * w * dw ^ 2 / 4 := by
  ring

end CubedWidthsOfTwoUnequalTuning
